import Mathlib

/-!
# Oxygen pressure at the oxide–nitride interface from parabolic oxidation constants

Silicon and Si₃N₄ grow planar SiO₂ layers in O₂ at pressure pa. Dissolved O₂ obeys Henry's law (solubility Hh) and Fick's law (diffusivity Dd). Unless varied, the premises are: quasi-steady flux, one O₂ per SiO₂, equally permeable oxides, zero pressure at the silicon interface.

Symbols: x, oxide thickness; z, depth; nn, SiO₂ units per volume; Pm, Pq, O₂ and N₂ permeabilities; u·pa, us·pa, O₂ pressures at the nitride and silicon interfaces; ba, bb, parabolic constants (slopes of x² against time) on nitride and silicon; s1, s2, their independent relative uncertainties; nu, O₂ consumed per SiO₂ on nitride; gg, oxide permeability on nitride over that on silicon, but Pm/Pq in the mass-action theorem; ma, mb, mc, atomic masses of Si, O, N; w = Hh·pa/nn, storage parameter; kk, first-order interface rate coefficient (flux per pressure); pstd, standard pressure.
-/

open Real

namespace OxygenPressureAtTheOxideNitride

/-- For the linear O₂ concentration profile running from Hh·pa at the outer surface to Hh·u·pa at depth x, Fick's law gives the inward flux Dd·Hh·(pa − u·pa)/x. -/
theorem fick_flux_of_linear_profile (z x Dd Hh pa u : ℝ) (hz : 0 < z) (hx : 0 < x) (hDd : 0 < Dd) (hHh : 0 < Hh)
    (hpa : 0 < pa) (hu : 0 < u) :
    (-Dd) * deriv (fun z ↦ Hh * (pa - (pa - u * pa) * z / x)) z = Dd * Hh * (pa - u * pa) / x := by
  have hder : HasDerivAt (fun z ↦ Hh * (pa - (pa - u * pa) * z / x)) _ z :=
    ((((hasDerivAt_id' _).const_mul (pa - u * pa)).div_const x).const_sub pa).const_mul Hh
  rw [hder.deriv]
  ring

/-- With O₂ pressure us·pa at the silicon interface and the ratio of parabolic constants r = (1 − u)/(1 − us), the pressure u·pa at the nitride interface equals pa·(1 − r) + r·us·pa. -/
theorem interface_pressure_with_nonzero_silicon_interface_pressure (pa u us : ℝ) (hpa : 0 < pa) (hu : 0 < u) (hus : 0 < us) (hne : 1 - us ≠ 0) :
    pa * (1 - (1 - u) / (1 - us)) + (1 - u) / (1 - us) * us * pa = u * pa := by
  field_simp
  ring

/-- With oxygen demand nu, permeability ratio gg of the two oxides and the ratio of parabolic constants r = (gg/nu)·(1 − u), the pressure u·pa at the nitride interface equals pa·(1 − nu·r/gg). -/
theorem interface_pressure_with_general_oxygen_demand_and_permeability (pa nu gg u : ℝ) (hpa : 0 < pa) (hnu : 0 < nu) (hgg : 0 < gg) (hu : 0 < u) :
    pa * (1 - nu * (gg / nu * (1 - u)) / gg) = u * pa := by
  field_simp
  ring

/-- When one Si₃N₄ unit is replaced by three SiO₂ units, the mass gained per SiO₂ unit is two oxygen masses minus 4/3 of a nitrogen mass. -/
theorem nitride_mass_gain_per_silica_unit (ma mb mc : ℝ) (hma : 0 < ma) (hmb : 0 < mb) (hmc : 0 < mc) :
    (3 * (ma + 2 * mb) - (3 * ma + 4 * mc)) / 3 = 2 * mb - 4 / 3 * mc := by
  ring

/-- Take the truncated factor (1 − ε/3)/(1 + w·u), with ε = w·(1 − u)/(1 + w·u), by which storage of dissolved O₂ corrects the parabolic constant. Its derivative with respect to w at w = 0 is −(1 + 2u)/3. -/
theorem first_order_coefficient_of_storage_correction (u : ℝ) (hu : 0 < u) (hne : 1 + 0 * u ≠ 0) (hne1 : 3 * (1 + 0 * u) ≠ 0) :
    deriv (fun w ↦ (1 - w * (1 - u) / (3 * (1 + w * u))) / (1 + w * u)) 0 = (-(1 + 2 * u)) / 3 := by
  have hder : HasDerivAt (fun w ↦ (1 - w * (1 - u) / (3 * (1 + w * u))) / (1 + w * u)) _ 0 :=
    ((((hasDerivAt_id' _).mul_const (1 - u)).fun_div ((((hasDerivAt_id' _).mul_const u).const_add 1).const_mul 3) (by positivity)).const_sub 1).fun_div (((hasDerivAt_id' _).mul_const u).const_add 1) (by positivity)
  rw [hder.deriv]
  ring

/-- At the interface pressure pa·Pm/(Pm + kk·x), the first-order consumption rate, kk times this pressure, equals the quasi-steady O₂ flux through the oxide. -/
theorem first_order_interface_rate_equals_diffusion_flux (x pa kk Pm : ℝ) (hx : 0 < x) (hpa : 0 < pa) (hkk : 0 < kk) (hPm : 0 < Pm) :
    kk * pa * Pm / (Pm + kk * x) = Pm * (pa - pa * Pm / (Pm + kk * x)) / x := by
  field_simp
  ring

/-- For a first-order interface reaction, the ratio Pm/(Pm + kk·x) of interface pressure to ambient pressure equals A/(A + 2x), with the length A = 2·Pm/kk. -/
theorem first_order_interface_pressure_fraction (x kk Pm : ℝ) (hx : 0 < x) (hkk : 0 < kk) (hPm : 0 < Pm) :
    Pm / (Pm + kk * x) = 2 * Pm / kk / (2 * Pm / kk + 2 * x) := by
  field_simp

/-- For a first-order interface reaction with flux j = kk·pa·Pm/(Pm + kk·x), the expression 2x·j/nn for the slope of x² against time equals 2x·B/(A + 2x). Here B = 2·Pm·pa/nn is the parabolic constant of silicon and A = 2·Pm/kk. -/
theorem slope_of_squared_thickness_for_first_order_reaction (x pa nn kk Pm : ℝ) (hx : 0 < x) (hpa : 0 < pa) (hnn : 0 < nn) (hkk : 0 < kk)
    (hPm : 0 < Pm) :
    2 * x * kk * pa * Pm / (nn * (Pm + kk * x)) = 2 * x * (2 * Pm * pa / nn) / (2 * Pm / kk + 2 * x) := by
  field_simp

/-- With no nitrogen in the gas, an interface N₂ pressure of (2/3)·(Pm/Pq)·pa·(1 − u) drives an outward N₂ flux equal to 2/3 of the inward O₂ flux, at any thickness x. -/
theorem nitrogen_flux_is_two_thirds_of_oxygen_flux (x pa Pm Pq u : ℝ) (hx : 0 < x) (hpa : 0 < pa) (hPm : 0 < Pm) (hPq : 0 < Pq) (hu : 0 < u) :
    Pq * (2 / 3 * (Pm / Pq) * pa * (1 - u)) / x = 2 / 3 * Pm * pa * (1 - u) / x := by
  field_simp

/-- Let K be the mass-action quotient of Si₃N₄ + 3 O₂ → 3 SiO₂ + 2 N₂ at N₂ pressure (2/3)·gg·pa·(1 − u) and O₂ pressure u·pa, where gg is the ratio of O₂ to N₂ permeability. Then 9·K·pa/(4·gg²·pstd) = (1 − u)²/u³. -/
theorem mass_action_quotient_in_terms_of_pressure_fraction (pa gg pstd u : ℝ) (hpa : 0 < pa) (hgg : 0 < gg) (hpstd : 0 < pstd) (hu : 0 < u) :
    9 * ((2 / 3 * gg * pa * (1 - u) / pstd) ^ 2 / (u * pa / pstd) ^ 3) * pa / (4 * gg ^ 2 * pstd) = (1 - u) ^ 2 / u ^ 3 := by
  field_simp
  ring

/-- For u > 0, the function (1 − u)²/u³ in the interface equilibrium condition has the derivative −(1 − u)(3 − u)/u⁴ with respect to u. -/
theorem derivative_of_mass_action_function (u : ℝ) (hu : 0 < u) :
    deriv (fun u ↦ (1 - u) ^ 2 / u ^ 3) u = (-(1 - u)) * (3 - u) / u ^ 4 := by
  have hder : HasDerivAt (fun u ↦ (1 - u) ^ 2 / u ^ 3) _ u :=
    (((hasDerivAt_id' _).const_sub 1).fun_pow 2).fun_div ((hasDerivAt_id' _).fun_pow 3) (by positivity)
  rw [hder.deriv]
  field_simp
  ring

/-- For the inferred interface pressure pa·(1 − ba/bb), the squares of the first-order contributions from the relative uncertainties s1 of ba and s2 of bb add up to (pa·ba/bb)²·(s1² + s2²). -/
theorem propagated_variance_of_interface_pressure (pa ba bb s1 s2 : ℝ) (hpa : 0 < pa) (hba : 0 < ba) (hbb : 0 < bb) (hs1 : 0 < s1)
    (hs2 : 0 < s2) :
    (ba * s1 * deriv (fun ba ↦ pa * (1 - ba / bb)) ba) ^ 2 + (bb * s2 * deriv (fun bb ↦ pa * (1 - ba / bb)) bb) ^ 2 = (pa * ba / bb) ^ 2 * (s1 ^ 2 + s2 ^ 2) := by
  have hder1 : HasDerivAt (fun ba ↦ pa * (1 - ba / bb)) _ ba :=
    (((hasDerivAt_id' _).div_const bb).const_sub 1).const_mul pa
  have hder2 : HasDerivAt (fun bb ↦ pa * (1 - ba / bb)) _ bb :=
    (((hasDerivAt_const _ ba).fun_div (hasDerivAt_id' _) (by positivity)).const_sub 1).const_mul pa
  rw [hder1.deriv, hder2.deriv]
  field_simp
  ring

end OxygenPressureAtTheOxideNitride
